import Mathlib

/-!
# Tricritical point of the two-sublattice Ising metamagnet in mean-field theory

A mean-field Ising metamagnet has sublattice magnetisations x±sv, antiferromagnetic coupling J to z neighbours and ferromagnetic coupling J′ to z′. Energies, temperature t and field h are in units of zJ+z′J′. Here ep = z′J′/(zJ), gg = (1−ep)/(1+ep), pp = (1+ep)/2, and mc is the magnetisation on the critical line.

With x eliminated, a4 and a6 multiply sv⁴ and sv⁶ in the free energy; poly6 = t⁴·a6. The coefficient a4 vanishes at temperature ts = 1−1/(3ep) and magnetisation mstar = 1/√(3ep), a tricritical point for ep>3/5. To leading order in tau = ts−t, s1sq is the squared jump of sv, and dh1 is the first-order transition field minus the critical field hc.

On ordered isotherms, with q = (2sv/t)², dh/dx has the sign of t−Θ, where Θ = ts+c1·q−k2·q²+…, and h−hc ≈ Dc·(tau·q+c1·q²/2). Also k1 means c1, and q1 is q at the jump.
-/

open Real

namespace TricriticalPointOfTheTwoSublattice

/-- The mean-field exchange energy per spin for sublattice magnetisations x + sv and x − sv equals gg·x²/2 − sv²/2. -/
theorem exchange_energy_in_uniform_and_staggered_magnetisation (x sv ep gg : ℝ) (hx : 0 < x) (hsv : 0 < sv) (hep : 0 < ep)
    (egg : gg = (1 - ep) / (1 + ep)) :
    (x + sv) * (x - sv) / (2 * (1 + ep)) - ep * ((x + sv) ^ 2 + (x - sv) ^ 2) / (4 * (1 + ep)) = gg * x ^ 2 / 2 - sv ^ 2 / 2 := by
  subst egg
  field_simp
  ring

/-- With pp = (1+ep)/2, the four contributions to t⁴·a6 on the critical line add up to 1/30 + (3ep² − 6ep − 1)·mc²/24 + ep·(3 + 6ep − ep²)·mc⁴/24. -/
theorem sixth_order_coefficient_in_powers_of_critical_magnetisation (mc ep poly6 pp : ℝ) (hmc : 0 < mc) (hep : 0 < ep)
    (epoly6 : poly6 = 1 / 30 + (3 * ep ^ 2 - 6 * ep - 1) * mc ^ 2 / 24 + ep * (3 + 6 * ep - ep ^ 2) * mc ^ 4 / 24)
    (epp : pp = (1 + ep) / 2) :
    (-pp ^ 3) * mc ^ 4 / 3 + pp ^ 2 * mc ^ 2 * (1 + 3 * mc ^ 2) / 2 - pp * mc ^ 2 * (1 + mc ^ 2) + (1 + 10 * mc ^ 2 + 5 * mc ^ 4) / 30 = poly6 := by
  subst epp epoly6
  ring

/-- At mc = 1/√(3ep), the mc² and mc⁴ terms of the polynomial for t⁴·a6 add up to (2ep − 3)/54. -/
theorem magnetisation_terms_of_sixth_order_coefficient_at_mstar (ep : ℝ) (hep : 0 < ep) :
    1 / 30 + (3 * ep ^ 2 - 6 * ep - 1) * (1 / √(3 * ep)) ^ 2 / 24 + ep * (3 + 6 * ep - ep ^ 2) * (1 / √(3 * ep)) ^ 4 / 24 = 1 / 30 + (2 * ep - 3) / 54 := by
  grind

/-- At mc = 1/√(3ep), the polynomial for t⁴·a6 equals (5ep − 3)/135. -/
theorem sixth_order_coefficient_at_mstar (ep : ℝ) (hep : 0 < ep) :
    1 / 30 + (3 * ep ^ 2 - 6 * ep - 1) * (1 / √(3 * ep)) ^ 2 / 24 + ep * (3 + 6 * ep - ep ^ 2) * (1 / √(3 * ep)) ^ 4 / 24 = (5 * ep - 3) / 135 := by
  grind

/-- With a4 = −ep·tau/(4ts²) and a6 = (5ep − 3)/(135ts⁴), the Landau expression −a4/(2a6) for the squared jump of the staggered magnetisation equals 135·ep·ts²·tau/(8(5ep − 3)). -/
theorem squared_jump_from_landau_coefficients (ep tau ts a4 a6 s1sq : ℝ) (hep : 0 < ep) (htau : 0 < tau) (hne : 4 * ts ^ 2 ≠ 0)
    (hne1 : 135 * ts ^ 4 ≠ 0) (hne2 : 8 * (5 * ep - 3) ≠ 0) (hne3 : 2 * a6 ≠ 0)
    (ets : ts = 1 - 1 / (3 * ep)) (ea4 : a4 = (-ep) * tau / (4 * ts ^ 2))
    (ea6 : a6 = (5 * ep - 3) / (135 * ts ^ 4))
    (es1sq : s1sq = 135 * ep * ts ^ 2 * tau / (8 * (5 * ep - 3))) :
    (-a4) / (2 * a6) = s1sq := by
  subst es1sq ea6 ea4 ets
  field_simp
  ring

/-- With a4 = −ep·tau/(4ts²) and a6 = (5ep − 3)/(135ts⁴), the Landau expression (a4²/(4a6))·ts/(pp·mstar) for the first-order transition field minus the critical field equals 135·ep²·ts·tau²/(32·mstar·(1+ep)(5ep − 3)). -/
theorem transition_field_shift_from_landau_coefficients (ep tau ts a4 a6 mstar dh1 pp : ℝ) (hep : 0 < ep) (htau : 0 < tau) (hne : 4 * ts ^ 2 ≠ 0)
    (hne1 : 135 * ts ^ 4 ≠ 0) (hne2 : 32 * mstar * (1 + ep) * (5 * ep - 3) ≠ 0)
    (hne3 : 4 * a6 ≠ 0) (ets : ts = 1 - 1 / (3 * ep)) (ea4 : a4 = (-ep) * tau / (4 * ts ^ 2))
    (ea6 : a6 = (5 * ep - 3) / (135 * ts ^ 4)) (emstar : mstar = 1 / √(3 * ep))
    (edh1 : dh1 = 135 * ep ^ 2 * ts * tau ^ 2 / (32 * mstar * (1 + ep) * (5 * ep - 3)))
    (epp : pp = (1 + ep) / 2) :
    a4 ^ 2 / (4 * a6) * ts / (pp * mstar) = dh1 := by
  subst epp edh1 emstar ea6 ea4 ets
  field_simp
  ring

/-- With c1 = (3 − 5ep)/(45ep) and the equal-area value q1 = −3tau/(2c1), the squared jump ts²·q1/4 equals the Landau value 135·ep·ts²·tau/(8(5ep − 3)). -/
theorem equal_area_squared_jump_matches_landau_value (ep tau c1 q1 ts s1sq : ℝ) (hep : 0 < ep) (htau : 0 < tau) (hne : 2 * c1 ≠ 0)
    (hne1 : 8 * (5 * ep - 3) ≠ 0) (ec1 : c1 = (3 - 5 * ep) / (45 * ep))
    (eq1 : q1 = (-3) * tau / (2 * c1)) (ets : ts = 1 - 1 / (3 * ep))
    (es1sq : s1sq = 135 * ep * ts ^ 2 * tau / (8 * (5 * ep - 3))) :
    ts ^ 2 * q1 / 4 = s1sq := by
  subst es1sq ets eq1 ec1
  grind

/-- With Dc = ep·ts/(4(1+ep)·mstar) and c1 = (3 − 5ep)/(45ep), the equal-area field shift −3Dc·tau²/(8c1) equals the Landau value 135·ep²·ts·tau²/(32·mstar·(1+ep)(5ep − 3)). -/
theorem equal_area_field_shift_matches_landau_value (ep tau mstar ts Dc c1 dh1 : ℝ) (hep : 0 < ep) (htau : 0 < tau)
    (hne : 32 * mstar * (1 + ep) * (5 * ep - 3) ≠ 0) (hne1 : 8 * c1 ≠ 0)
    (emstar : mstar = 1 / √(3 * ep)) (ets : ts = 1 - 1 / (3 * ep))
    (eDc : Dc = ep * ts / (4 * (1 + ep) * mstar)) (ec1 : c1 = (3 - 5 * ep) / (45 * ep))
    (edh1 : dh1 = 135 * ep ^ 2 * ts * tau ^ 2 / (32 * mstar * (1 + ep) * (5 * ep - 3))) :
    (-3) * Dc * tau ^ 2 / (8 * c1) = dh1 := by
  subst edh1 ec1 eDc ets emstar
  grind

/-- For positive k1 and k2, the expression k1·q/2 − k2·q²/3, which gives t − ts to leading order where h = hc on the ordered branch, equals k1²/(6k2) at the critical end point value q = k1/k2. -/
theorem critical_end_point_temperature_offset (k1 k2 : ℝ) (hk1 : 0 < k1) (hk2 : 0 < k2) :
    k1 * (k1 / k2) / 2 - k2 * (k1 / k2) ^ 2 / 3 = k1 ^ 2 / (6 * k2) := by
  field_simp
  ring

/-- For positive k1 and k2, the expression k1·q − k2·q², which is Θ − ts to second order in q, equals k1²/(4k2) at the bicritical end point value q = k1/(2k2). -/
theorem bicritical_end_point_temperature_offset (k1 k2 : ℝ) (hk1 : 0 < k1) (hk2 : 0 < k2) :
    k1 * (k1 / (2 * k2)) - k2 * (k1 / (2 * k2)) ^ 2 = k1 ^ 2 / (4 * k2) := by
  field_simp
  ring

end TricriticalPointOfTheTwoSublattice
